import Mathlib

/-!
# Error of the steady-state carrier lifetime estimate under an exponential flash

A wafer is lit by a flash with generation rate G = G₀·exp(−t/τf) for t ≥ 0. Its mean excess carrier density n obeys dn/dt = G − n/τeff with n(0) = 0, where τeff is the effective lifetime. The steady-state lifetime estimate is τss = n/G.

For a constant lifetime τeff = τ, the variables are sv = t/τ, ep = τ/τf, yv = n/(G₀τ) and Rv = τss/τ.

The last two theorems concern two kinds of grain, equally lit and exchanging no carriers, with constant lifetimes ta, tb < τf and area fractions fr and 1−fr. The area-weighted mean and variance of the lifetimes are mmix and vmix, and kk = 1/τf. The late-time plateau values τss = fr·ta/(1−ta·kk) + (1−fr)·tb/(1−tb·kk) and τeff = τss/(1+kk·τss) are taken as given.
-/

open Real

namespace ErrorOfTheSteadyStateCarrier

/-- For ep ≠ 1, the scaled density yv = (exp(−ep·sv) − exp(−sv))/(1 − ep) satisfies the carrier balance d(yv)/d(sv) + yv = exp(−ep·sv) at every sv > 0. -/
theorem flash_density_satisfies_carrier_balance (sv ep yv : ℝ) (hsv : 0 < sv) (hep : 0 < ep) (hne : 1 - ep ≠ 0)
    (eyv : yv = (exp ((-ep) * sv) - exp (-sv)) / (1 - ep)) :
    deriv (fun sv ↦ (exp ((-ep) * sv) - exp (-sv)) / (1 - ep)) sv + yv = exp ((-ep) * sv) := by
  subst eyv
  have hder : HasDerivAt (fun sv ↦ (exp ((-ep) * sv) - exp (-sv)) / (1 - ep)) _ sv :=
    (((hasDerivAt_id' _).const_mul (-ep)).exp.fun_sub (hasDerivAt_id' _).fun_neg.exp).div_const (1 - ep)
  rw [hder.deriv]
  field_simp
  ring

/-- For ep ≠ 1, the scaled density (exp(−ep·sv) − exp(−sv))/(1 − ep) is zero at sv = 0, when the flash is switched on. -/
theorem flash_density_vanishes_at_switch_on (ep : ℝ) (hep : 0 < ep) (hne : 1 - ep ≠ 0) :
    (exp ((-ep) * 0) - exp (-0)) / (1 - ep) + 1 = 1 := by
  ring

/-- For ep ≠ 1 and Rv = (1 − exp(−(1 − ep)·sv))/(1 − ep), the relative error Rv − 1 of the steady-state estimate equals (ep − exp(−(1 − ep)·sv))/(1 − ep). -/
theorem steady_state_relative_error_closed_form (sv ep Rv : ℝ) (hsv : 0 < sv) (hep : 0 < ep) (hne : 1 - ep ≠ 0)
    (eRv : Rv = (1 - exp ((-(1 - ep)) * sv)) / (1 - ep)) :
    Rv - 1 = (ep - exp ((-(1 - ep)) * sv)) / (1 - ep) := by
  subst eRv
  field_simp
  ring

/-- For ep ≠ 1, the derivative of the ratio τss/τ = (1 − exp(−(1 − ep)·sv))/(1 − ep) with respect to the scaled time sv is exp(−(1 − ep)·sv). -/
theorem lifetime_ratio_time_derivative (sv ep : ℝ) (hsv : 0 < sv) (hep : 0 < ep) (hne : 1 - ep ≠ 0) :
    deriv (fun sv ↦ (1 - exp ((-(1 - ep)) * sv)) / (1 - ep)) sv = exp ((-(1 - ep)) * sv) := by
  have hder : HasDerivAt (fun sv ↦ (1 - exp ((-(1 - ep)) * sv)) / (1 - ep)) _ sv :=
    (((hasDerivAt_id' _).const_mul (-(1 - ep))).exp.const_sub 1).div_const (1 - ep)
  rw [hder.deriv]
  field_simp

/-- At fixed sv > 0, the derivative of the ratio τss/τ with respect to ep, taken at the slow-flash limit ep = 0, is 1 − (1 + sv)·exp(−sv). -/
theorem lifetime_ratio_slow_flash_first_order_coefficient (sv : ℝ) (hsv : 0 < sv) :
    deriv (fun ep ↦ (1 - exp ((-(1 - ep)) * sv)) / (1 - ep)) 0 = 1 - (1 + sv) * exp (-sv) := by
  have hder : HasDerivAt (fun ep ↦ (1 - exp ((-(1 - ep)) * sv)) / (1 - ep)) _ 0 :=
    ((((hasDerivAt_id' _).const_sub 1).fun_neg.mul_const sv).exp.const_sub 1).fun_div ((hasDerivAt_id' _).const_sub 1) (by positivity)
  rw [hder.deriv]
  ring

/-- For two kinds of grain, the derivative of the plateau value of τss with respect to the flash decay rate kk, taken at kk = 0, is the squared mean lifetime plus the variance, mmix² + vmix. -/
theorem two_grain_steady_state_slope_is_mean_squared_plus_variance (ta tb fr mmix vmix : ℝ) (hta : 0 < ta) (htb : 0 < tb) (hfr : 0 < fr)
    (hne : 1 - ta * 0 ≠ 0) (hne1 : 1 - tb * 0 ≠ 0) (emmix : mmix = fr * ta + (1 - fr) * tb)
    (evmix : vmix = fr * (ta - mmix) ^ 2 + (1 - fr) * (tb - mmix) ^ 2) :
    deriv (fun kk ↦ fr * ta / (1 - ta * kk) + (1 - fr) * tb / (1 - tb * kk)) 0 = mmix ^ 2 + vmix := by
  subst evmix emmix
  have hder : HasDerivAt (fun kk ↦ fr * ta / (1 - ta * kk) + (1 - fr) * tb / (1 - tb * kk)) _ 0 :=
    ((hasDerivAt_const _ (fr * ta)).fun_div (((hasDerivAt_id' _).const_mul ta).const_sub 1) (by positivity)).fun_add ((hasDerivAt_const _ ((1 - fr) * tb)).fun_div (((hasDerivAt_id' _).const_mul tb).const_sub 1) (by positivity))
  rw [hder.deriv]
  ring

/-- For two kinds of grain, the derivative of the plateau value of τeff = τss/(1 + kk·τss) with respect to the flash decay rate kk, taken at kk = 0, is the variance vmix of the grain lifetimes. -/
theorem two_grain_effective_lifetime_slope_is_variance (ta tb fr mmix vmix : ℝ) (hta : 0 < ta) (htb : 0 < tb) (hfr : 0 < fr)
    (hne : 1 + 0 * (fr * ta / (1 - ta * 0) + (1 - fr) * tb / (1 - tb * 0)) ≠ 0)
    (hne1 : 1 - ta * 0 ≠ 0) (hne2 : 1 - tb * 0 ≠ 0) (emmix : mmix = fr * ta + (1 - fr) * tb)
    (evmix : vmix = fr * (ta - mmix) ^ 2 + (1 - fr) * (tb - mmix) ^ 2) :
    deriv (fun kk ↦ (fr * ta / (1 - ta * kk) + (1 - fr) * tb / (1 - tb * kk)) / (1 + kk * (fr * ta / (1 - ta * kk) + (1 - fr) * tb / (1 - tb * kk)))) 0 = vmix := by
  subst evmix emmix
  have hder : HasDerivAt (fun kk ↦ (fr * ta / (1 - ta * kk) + (1 - fr) * tb / (1 - tb * kk)) / (1 + kk * (fr * ta / (1 - ta * kk) + (1 - fr) * tb / (1 - tb * kk)))) _ 0 :=
    (((hasDerivAt_const _ (fr * ta)).fun_div (((hasDerivAt_id' _).const_mul ta).const_sub 1) (by positivity)).fun_add ((hasDerivAt_const _ ((1 - fr) * tb)).fun_div (((hasDerivAt_id' _).const_mul tb).const_sub 1) (by positivity))).fun_div (((hasDerivAt_id' _).fun_mul (((hasDerivAt_const _ (fr * ta)).fun_div (((hasDerivAt_id' _).const_mul ta).const_sub 1) (by positivity)).fun_add ((hasDerivAt_const _ ((1 - fr) * tb)).fun_div (((hasDerivAt_id' _).const_mul tb).const_sub 1) (by positivity)))).const_add 1) (by positivity)
  rw [hder.deriv]
  ring

end ErrorOfTheSteadyStateCarrier
